import Mathlib

/-!
# Collision rate constants of equal spheres under Brownian motion and shear

Equal spheres of radius a are suspended in a liquid of viscosity eta; kT is the Boltzmann constant times the temperature. Brownian motion and uniform shear at the rate Gs, each acting alone, bring spheres together. There are no forces before contact, no hydrodynamic interaction, no inertia and no settling.

Around the centre of a chosen sphere lies the contact sphere, whose radius Rc = 2a is the centre distance at contact. Partners are points at centre distance r, with number density n far away. Dr is the relative diffusion coefficient, twice the Stokes–Einstein value kT/(6π eta a) of one sphere. A rate constant times n is the rate at which the chosen sphere meets new partners. The mean total time a partner spends inside the contact sphere is taken as Rc²/(3Dr) for Brownian motion and π/Gs for shear.
-/

open Real

namespace CollisionRateConstantsOfEqualSpheres

/-- For the density profile n(1 − Rc/r), the contact sphere's area times Dr times the density gradient at contact equals 4π Dr Rc n. This is the rate at which partners reach the chosen sphere by Brownian motion. -/
theorem brownian_arrival_rate_from_contact_gradient (Rc Dr n : ℝ) (hRc : 0 < Rc) (hDr : 0 < Dr) (hn : 0 < n) :
    4 * π * Rc ^ 2 * Dr * deriv (fun r ↦ n * (1 - Rc / r)) Rc = 4 * π * Dr * Rc * n := by
  have hder : HasDerivAt (fun r ↦ n * (1 - Rc / r)) _ Rc :=
    (((hasDerivAt_const _ Rc).fun_div (hasDerivAt_id' _) (by positivity)).const_sub 1).const_mul n
  rw [hder.deriv]
  field_simp
  ring

/-- The volume of the contact sphere divided by the mean total time Rc²/(3Dr) that a Brownian partner spends inside it equals the rate constant 4π Dr Rc. -/
theorem brownian_rate_constant_from_residence_time (Rc Dr : ℝ) (hRc : 0 < Rc) (hDr : 0 < Dr) :
    4 * π * Rc ^ 3 / 3 / (Rc ^ 2 / (3 * Dr)) = 4 * π * Dr * Rc := by
  field_simp

/-- The shear rate constant 4Gs(2a)³/3 divided by the Brownian rate constant 4π Dr(2a), with the Stokes–Einstein value of Dr inserted, equals 4 eta Gs a³/kT. -/
theorem shear_to_brownian_rate_constant_ratio (Gs a eta kT : ℝ) (hGs : 0 < Gs) (ha : 0 < a) (heta : 0 < eta) (hkT : 0 < kT) :
    4 * Gs * (2 * a) ^ 3 / 3 / (4 * π * (2 * kT / (6 * π * eta * a)) * (2 * a)) = 4 * eta * Gs * a ^ 3 / kT := by
  field_simp
  ring

/-- The ratio of the mean time inside the contact sphere under Brownian motion to that under shear, written as Gs(2a)²/(3π Dr) with Dr = kT/(3π eta a), equals 4 eta Gs a³/kT. -/
theorem brownian_to_shear_residence_time_ratio (Gs a eta kT : ℝ) (hGs : 0 < Gs) (ha : 0 < a) (heta : 0 < eta) (hkT : 0 < kT) :
    Gs * (2 * a) ^ 2 / (3 * π * (kT / (3 * π * eta * a))) = 4 * eta * Gs * a ^ 3 / kT := by
  field_simp
  ring

end CollisionRateConstantsOfEqualSpheres
